import Mathlib

/-!
# Channel coupling and recovery in a memory string with a blocking cell

Word lines at common potential U fall together to zero. At U = V, the threshold of a programmed cell, this cell isolates a channel section at 0 V, the bit-line potential. The section's charge then stays constant during the fall; afterwards it leaks to 0 V through the constant conductance Gl. All strings behave alike.

Constant capacitances: cs between one word line and one channel section, cb between one section and fixed-potential bodies, cr between one word line and fixed-potential bodies. ns word lines control a section; each crosses ms strings. The coupling ratios are gS for the channel and wS for a floating word line, whose charge is constant. The recovery time constants are tau0 with word lines held at zero and tauf with them floating. Vdt is the channel potential at time t after the fall, with word lines held at zero.
-/

open Real

namespace ChannelCouplingAndRecoveryInA

/-- With the channel at gS·(U − V), the charge of the section, up to a constant offset, equals its value −ns·cs·V at the moment of isolation. -/
theorem channel_potential_satisfies_charge_balance (cs cb ns V U gS : ℝ) (hcs : 0 < cs) (hcb : 0 < cb) (hns : 0 < ns) (hV : 0 < V)
    (hU : 0 < U) (egS : gS = ns * cs / (ns * cs + cb)) :
    ns * cs * (gS * (U - V) - U) + cb * gS * (U - V) = (-ns) * cs * V := by
  subst egS
  field_simp
  ring

/-- With the channel at gS·(U − V), the gate-to-channel voltage of the programmed cell minus its threshold V equals (1 − gS)·(U − V). -/
theorem blocking_cell_gate_to_channel_voltage_minus_threshold (cs cb ns V U gS : ℝ) (hcs : 0 < cs) (hcb : 0 < cb) (hns : 0 < ns) (hV : 0 < V)
    (hU : 0 < U) (egS : gS = ns * cs / (ns * cs + cb)) :
    U - gS * (U - V) - V = (1 - gS) * (U - V) := by
  subst egS
  ring

/-- With the word lines held at zero and the channel potential given by −gS·V·exp(−t/tau0), the charge of the section changes at the rate −Gl·Vdt, the leakage current into it. -/
theorem exponential_recovery_satisfies_leakage_equation (cs cb ns Gl t V gS tau0 Vdt : ℝ) (hcs : 0 < cs) (hcb : 0 < cb) (hns : 0 < ns)
    (hGl : 0 < Gl) (ht : 0 < t) (hV : 0 < V) (egS : gS = ns * cs / (ns * cs + cb))
    (etau0 : tau0 = (ns * cs + cb) / Gl) (eVdt : Vdt = (-gS) * V * exp ((-t) / tau0)) :
    deriv (fun t ↦ (ns * cs + cb) * ((-(ns * cs / (ns * cs + cb))) * V * exp ((-t) / ((ns * cs + cb) / Gl)))) t = (-Gl) * Vdt := by
  subst eVdt etau0 egS
  have hder : HasDerivAt (fun t ↦ (ns * cs + cb) * ((-(ns * cs / (ns * cs + cb))) * V * exp ((-t) / ((ns * cs + cb) / Gl)))) _ t :=
    (((hasDerivAt_id' _).fun_neg.div_const ((ns * cs + cb) / Gl)).exp.const_mul ((-(ns * cs / (ns * cs + cb))) * V)).const_mul (ns * cs + cb)
  rw [hder.deriv]
  field_simp

/-- The time constant of the channel recovery with floating word lines is (1 − gS·wS) times the one with word lines held at zero. -/
theorem floating_time_constant_eq_one_sub_coupling_product_mul_held (cs cb cr ns ms Gl gS tau0 wS tauf : ℝ) (hcs : 0 < cs) (hcb : 0 < cb) (hcr : 0 < cr)
    (hns : 0 < ns) (hms : 0 < ms) (hGl : 0 < Gl) (egS : gS = ns * cs / (ns * cs + cb))
    (etau0 : tau0 = (ns * cs + cb) / Gl) (ewS : wS = ms * cs / (ms * cs + cr))
    (etauf : tauf = (ns * cs * (1 - wS) + cb) / Gl) :
    tauf = (1 - gS * wS) * tau0 := by
  subst etauf ewS etau0 egS
  field_simp
  ring

end ChannelCouplingAndRecoveryInA
